import Mathlib

/-!
# Remaining thickness of a positive resist: slope at the dose to clear and effect of absorption

A flat positive resist film of thickness d is uniformly exposed and developed for a fixed time. Its surface dissolves at a rate R set by the local dose. Up to clearing, a transparent film keeps the thickness fraction 1 − R(Ex)/R(Ez), where Ex is the dose and Ez the dose to clear. The first theorem takes the example R(E) = E²·exp(E), in dimensionless units.

The second concerns a power law R ∝ E^g, g > 0, and Beer–Lambert absorption with constant coefficient α and no substrate reflection. Here bs = g·α·d and ys = (E/E₀)^g, where E is the entering dose and E₀ the transparent film's dose to clear. For ys ≤ 1 the remaining fraction is 1 − ys in the transparent film and 1 − log(1 + bs·ys)/bs in the absorbing film. Throughout, log is the natural logarithm.
-/

open Real

namespace RemainingThicknessOfAPositiveResist

/-- For the particular rate law R(E) = E²·exp(E), the slope of 1 − R(Ex)/R(Ez) with respect to log Ex, taken at the dose to clear Ez > 0, equals minus the local exponent d(log R)/d(log E) at that dose. -/
theorem slope_at_clearing_eq_neg_local_exponent_for_sq_mul_exp_rate (Ez : ℝ) (hEz : 0 < Ez) :
    Ez * deriv (fun Ex ↦ 1 - Ex ^ 2 * exp Ex / (Ez ^ 2 * exp Ez)) Ez = (-Ez) * deriv (fun Ez ↦ log (Ez ^ 2 * exp Ez)) Ez := by
  have hder1 : HasDerivAt (fun Ex ↦ 1 - Ex ^ 2 * exp Ex / (Ez ^ 2 * exp Ez)) _ Ez :=
    ((((hasDerivAt_id' _).fun_pow 2).fun_mul (hasDerivAt_id' _).exp).div_const (Ez ^ 2 * exp Ez)).const_sub 1
  have hder2 : HasDerivAt (fun Ez ↦ log (Ez ^ 2 * exp Ez)) _ Ez :=
    (((hasDerivAt_id' _).fun_pow 2).fun_mul (hasDerivAt_id' _).exp).log (by positivity)
  rw [hder1.deriv, hder2.deriv]
  ring

/-- For positive bs and ys, the expression ys − log(1 + bs·ys)/bs has the derivative bs·ys/(1 + bs·ys) with respect to ys. For ys ≤ 1 this expression is the remaining fraction of the absorbing film minus that of the transparent film. -/
theorem deriv_absorbing_minus_transparent_remaining_fraction (bs ys : ℝ) (hbs : 0 < bs) (hys : 0 < ys) :
    deriv (fun ys ↦ ys - log (1 + bs * ys) / bs) ys = bs * ys / (1 + bs * ys) := by
  have hder : HasDerivAt (fun ys ↦ ys - log (1 + bs * ys) / bs) _ ys :=
    (hasDerivAt_id' _).fun_sub (((((hasDerivAt_id' _).const_mul bs).const_add 1).log (by positivity)).div_const bs)
  rw [hder.deriv]
  field_simp
  ring

end RemainingThicknessOfAPositiveResist
